import Mathlib

/-!
# Saturation and Power Broadening in Laser-Induced Fluorescence

A rectangular laser pulse pumps molecules at rest from a lower to an upper level. The two levels form a closed system obeying rate equations, with degeneracies ga (lower) and gb (upper), and r = ga/gb.

In thermal radiation, x = hν₀/(k_B·T) at line frequency ν₀, B is the Einstein coefficient of stimulated emission, p·B the spontaneous emission rate, and p/(eˣ − 1) the spectral energy density.

W is the pumping rate per lower-level molecule, G the rate of spontaneous emission plus quenching per upper-level molecule, and N the total density. nt is the upper-level density at time t after the pulse starts, initially zero.

For scans across a Lorentzian line in steady state, Ea and Eb are two pulse energies, and D0 is the full width at half maximum without saturation. Ec is the pulse energy at which W(1 + r) = G at line centre.
-/

open Real

namespace SaturationAndPowerBroadeningInLaser

/-- With Boltzmann populations and Planck's spectral energy density, the absorption rate equals the total rate of spontaneous and stimulated emission. Both rates are taken per lower-level molecule, and the absorption coefficient is (gb/ga)·B. -/
theorem absorption_balances_emission_in_thermal_radiation (x B p ga gb : ℝ) (hx : 0 < x) (hB : 0 < B) (hp : 0 < p) (hga : 0 < ga) (hgb : 0 < gb)
    (hne : exp x - 1 ≠ 0) :
    gb / ga * B * p / (exp x - 1) = gb / ga * exp (-x) * (p * B + B * p / (exp x - 1)) := by
  simp only [Real.exp_add, Real.exp_sub, Real.exp_neg]
  field_simp
  ring

/-- During the pulse, the time derivative of the upper-level density nt = W·N/K·(1 − e^(−K·t)), with K = W(1 + r) + G, equals the pumping gain W(N − nt) minus the loss (r·W + G)·nt. -/
theorem upper_level_density_satisfies_rate_equation (t W r G N nt : ℝ) (ht : 0 < t) (hW : 0 < W) (hr : 0 < r) (hG : 0 < G) (hN : 0 < N)
    (ent : nt = W * N / (W * (1 + r) + G) * (1 - exp ((-(W * (1 + r) + G)) * t))) :
    deriv (fun t ↦ W * N / (W * (1 + r) + G) * (1 - exp ((-(W * (1 + r) + G)) * t))) t = W * (N - nt) - (r * W + G) * nt := by
  subst ent
  have hder : HasDerivAt (fun t ↦ W * N / (W * (1 + r) + G) * (1 - exp ((-(W * (1 + r) + G)) * t))) _ t :=
    (((hasDerivAt_id' _).const_mul (-(W * (1 + r) + G))).exp.const_sub 1).const_mul (W * N / (W * (1 + r) + G))
  rw [hder.deriv]
  field_simp
  ring

/-- The logarithmic slope of the steady-state upper-level fraction W/(W(1 + r) + G) against the pumping rate is 1/(1 + S), where S = W(1 + r)/G is the saturation parameter. -/
theorem log_slope_of_steady_state_against_pumping_rate (W r G : ℝ) (hW : 0 < W) (hr : 0 < r) (hG : 0 < G) :
    W * deriv (fun W ↦ log (W / (W * (1 + r) + G))) W = 1 / (1 + W * (1 + r) / G) := by
  have hder : HasDerivAt (fun W ↦ log (W / (W * (1 + r) + G))) _ W :=
    ((hasDerivAt_id' _).fun_div (((hasDerivAt_id' _).mul_const (1 + r)).add_const G) (by positivity)).log (by positivity)
  rw [hder.deriv]
  field_simp
  ring

/-- If the squared linewidth at pulse energy E is D0²(1 + E/Ec), the saturation energy Ec equals (Eb·Da² − Ea·Db²)/(Db² − Da²), where Da and Db are the linewidths at Ea and Eb and their squares differ. -/
theorem saturation_energy_from_two_linewidths (Ea Eb Ec D0 : ℝ) (hEa : 0 < Ea) (hEb : 0 < Eb) (hEc : 0 < Ec) (hD0 : 0 < D0)
    (hne : D0 ^ 2 * (1 + Eb / Ec) - D0 ^ 2 * (1 + Ea / Ec) ≠ 0) :
    (Eb * D0 ^ 2 * (1 + Ea / Ec) - Ea * D0 ^ 2 * (1 + Eb / Ec)) / (D0 ^ 2 * (1 + Eb / Ec) - D0 ^ 2 * (1 + Ea / Ec)) = Ec := by
  grind

end SaturationAndPowerBroadeningInLaser
